import Mathlib

/-!
# Sensitivity of an inferred fiber core radius to two measured mode sizes

A circular core of uniform refractive index lies in an unbounded cladding of uniform, lower index. A slow taper reduces the core radius from b to ss·b and leaves both indices unchanged. In each section the cladding field of the fundamental mode follows K₀(r/ℓ), with decay length ℓ = p1 in the untapered section and ℓ = p2 in the tapered one. The abbreviation xx stands for 1/ss². In the scalar weak-guiding limit, the two decay lengths give b = B·p1·exp(−q), with q = ln[p2/(ss·p1)]/(1/ss² − 1) and the constant B = 2·exp(1/4 − γ), where γ is Euler's constant. The function differentiated in the theorems is ln(b/B) = ln p1 − q, which differs from ln b only by a constant.
-/

open Real

namespace SensitivityOfAnInferredFiberCore

/-- The derivative of ln b with respect to ln p1, at fixed p2 and ss, is xx/(xx − 1). -/
theorem core_radius_log_log_derivative_wrt_untapered_decay_length (p1 p2 ss xx : ℝ) (hp1 : 0 < p1) (hp2 : 0 < p2) (hss : 0 < ss) (hne : 1 / ss ^ 2 - 1 ≠ 0)
    (hne1 : xx - 1 ≠ 0) (exx : xx = 1 / ss ^ 2) :
    p1 * deriv (fun p1 ↦ log p1 - log (p2 / (ss * p1)) / (1 / ss ^ 2 - 1)) p1 = xx / (xx - 1) := by
  subst exx
  have hder : HasDerivAt (fun p1 ↦ log p1 - log (p2 / (ss * p1)) / (1 / ss ^ 2 - 1)) _ p1 :=
    ((hasDerivAt_id' _).log (by positivity)).fun_sub ((((hasDerivAt_const _ p2).fun_div ((hasDerivAt_id' _).const_mul ss) (by positivity)).log (by positivity)).div_const (1 / ss ^ 2 - 1))
  rw [hder.deriv]
  grind

/-- The derivative of ln b with respect to ln p2, at fixed p1 and ss, is −1/(xx − 1). -/
theorem core_radius_log_log_derivative_wrt_tapered_decay_length (p1 p2 ss xx : ℝ) (hp1 : 0 < p1) (hp2 : 0 < p2) (hss : 0 < ss) (hne : 1 / ss ^ 2 - 1 ≠ 0)
    (hne1 : xx - 1 ≠ 0) (exx : xx = 1 / ss ^ 2) :
    p2 * deriv (fun p2 ↦ log p1 - log (p2 / (ss * p1)) / (1 / ss ^ 2 - 1)) p2 = (-1) / (xx - 1) := by
  subst exx
  have hder : HasDerivAt (fun p2 ↦ log p1 - log (p2 / (ss * p1)) / (1 / ss ^ 2 - 1)) _ p2 :=
    ((((hasDerivAt_id' _).div_const (ss * p1)).log (by positivity)).div_const (1 / ss ^ 2 - 1)).const_sub (log p1)
  rw [hder.deriv]
  field_simp

end SensitivityOfAnInferredFiberCore
